import Mathlib

/-!
# Singlet energy by spin purification of two separately optimised determinants

An open-shell singlet's energy is estimated from two separately optimised determinants, M (antiparallel open-shell spins) and T (parallel), as (⟨S²⟩_T·E_M − ⟨S²⟩_M·E_T)/(⟨S²⟩_T − ⟨S²⟩_M). The Hamiltonian is spin-independent, so a determinant's energy and ⟨S²⟩ (in units of ħ²) are averages, with the same weights, over its components of total spin j. Energies are measured from the ground state; Es is the singlet energy.

In the first theorem, every component is assumed to have energy Es + lam·j(j+1). M has singlet, triplet and quintet weights 1 − p1 − p2/10, p1 and p2/10; T has triplet and quintet weights 1 − p3 and p3. EMg and ETg are their energies, xMg and xTg their ⟨S²⟩ values.

In the second, T is a pure triplet of energy Et, and M contains the singlet with weight 1 − w and a triplet of energy Etp with weight w.
-/

open Real

namespace SingletEnergyBySpinPurificationOf

/-- Let M mix singlet, triplet and quintet, and T mix triplet and quintet, with each component of spin j at the energy Es + lam·j(j+1). If their ⟨S²⟩ values differ, the purification formula gives exactly the singlet energy Es. -/
theorem purification_recovers_singlet_energy_of_linear_spin_ladder (p1 p2 p3 Es lam EMg ETg xMg xTg : ℝ) (hp1 : 0 < p1) (hp2 : 0 < p2) (hp3 : 0 < p3)
    (hEs : 0 < Es) (hlam : 0 < lam) (hne : xTg - xMg ≠ 0)
    (eEMg : EMg = (1 - p1 - p2 / 10) * Es + p1 * (Es + 2 * lam) + p2 / 10 * (Es + 6 * lam))
    (eETg : ETg = (1 - p3) * (Es + 2 * lam) + p3 * (Es + 6 * lam))
    (exMg : xMg = 2 * p1 + 6 * p2 / 10) (exTg : xTg = 2 * (1 - p3) + 6 * p3) :
    (xTg * EMg - xMg * ETg) / (xTg - xMg) = Es := by
  subst exTg exMg eETg eEMg
  grind

/-- For a singlet–triplet mixture M with ⟨S²⟩ = 2w, where w ≠ 1, and a pure triplet T with ⟨S²⟩ = 2, the purification formula gives the singlet energy Es plus the error w/(1 − w)·(Etp − Et). -/
theorem purification_error_from_unequal_triplet_energies (w Es Et Etp : ℝ) (hw : 0 < w) (hEs : 0 < Es) (hEt : 0 < Et) (hEtp : 0 < Etp)
    (hne : 2 - 2 * w ≠ 0) (hne1 : 1 - w ≠ 0) :
    (2 * ((1 - w) * Es + w * Etp) - 2 * w * Et) / (2 - 2 * w) = Es + w / (1 - w) * (Etp - Et) := by
  field_simp
  ring

end SingletEnergyBySpinPurificationOf
